import Mathlib

/-!
# Force relaxation and resistance drift of an adhesive-clamped bump

An adhesive clamps an elastic polymer-core bump between rigid pads; both carry the same force. The adhesive is a Maxwell element: stiffness ka, relaxation time ta, dashpot coefficient ka·ta.

In the linearised model, kb is the bump stiffness, dl the height misfit minus one third of the initial Hertz approach, kss the series stiffness, tes the force decay time. At time tv, FF is the force, uu the dashpot extension, xx the pad separation minus the adhesive's initial stress-free length.

With Hertz contact retained, kc is the core stiffness, kh the contact spot's initial tangent stiffness, rv the constriction resistance over its initial value, and kh/rv the spot's current stiffness. Both lm and lsym denote the spot's share of the total initial compliance; tsym is the initial force decay time. The drift law, taken as given, is time/(3·tsym) = (1−lm)·ln(rv) + lm·(rv−1).
-/

open Real

namespace ForceRelaxationAndResistanceDriftOf

/-- For the closed-form solution of the linearised model, the force ka·(xx − uu) in the adhesive spring equals the exponentially decaying force FF = kss·dl·exp(−tv/tes), where tes = ta·(1 + ka/kb). -/
theorem linear_solution_satisfies_adhesive_spring_law (ka kb ta dl tv kss tes FF uu xx : ℝ) (hka : 0 < ka) (hkb : 0 < kb) (hta : 0 < ta)
    (hdl : 0 < dl) (htv : 0 < tv) (ekss : kss = ka * kb / (ka + kb))
    (etes : tes = ta * (1 + ka / kb)) (eFF : FF = kss * dl * exp ((-tv) / tes))
    (euu : uu = dl * (1 - exp ((-tv) / tes))) (exx : xx = (ka * uu + kb * dl) / (ka + kb)) :
    ka * (xx - uu) = FF := by
  subst exx euu eFF etes ekss
  field_simp
  ring

/-- For the closed-form solution of the linearised model, the compressive force kb·(dl − xx) in the bump equals the same force FF. -/
theorem linear_solution_satisfies_bump_spring_law (ka kb ta dl tv kss tes FF uu xx : ℝ) (hka : 0 < ka) (hkb : 0 < kb) (hta : 0 < ta)
    (hdl : 0 < dl) (htv : 0 < tv) (ekss : kss = ka * kb / (ka + kb))
    (etes : tes = ta * (1 + ka / kb)) (eFF : FF = kss * dl * exp ((-tv) / tes))
    (euu : uu = dl * (1 - exp ((-tv) / tes))) (exx : xx = (ka * uu + kb * dl) / (ka + kb)) :
    kb * (dl - xx) = FF := by
  subst exx euu eFF etes ekss
  field_simp
  ring

/-- The dashpot coefficient ka·ta times the time derivative of the dashpot extension dl·(1 − exp(−tv/tes)) equals the force FF. -/
theorem linear_solution_satisfies_dashpot_law (ka kb ta dl tv kss tes FF : ℝ) (hka : 0 < ka) (hkb : 0 < kb) (hta : 0 < ta)
    (hdl : 0 < dl) (htv : 0 < tv) (ekss : kss = ka * kb / (ka + kb))
    (etes : tes = ta * (1 + ka / kb)) (eFF : FF = kss * dl * exp ((-tv) / tes)) :
    ka * ta * deriv (fun tv ↦ dl * (1 - exp ((-tv) / (ta * (1 + ka / kb))))) tv = FF := by
  subst eFF etes ekss
  have hder : HasDerivAt (fun tv ↦ dl * (1 - exp ((-tv) / (ta * (1 + ka / kb))))) _ tv :=
    (((hasDerivAt_id' _).fun_neg.div_const (ta * (1 + ka / kb))).exp.const_sub 1).const_mul dl
  rw [hder.deriv]
  field_simp
  ring

/-- With the bump's tangent compliance 1/kc + rv/kh, the instantaneous time constant ta·(1 + ka·(1/kc + rv/kh)) equals its initial value tsym times 1 − lsym + lsym·rv. -/
theorem instantaneous_time_constant_factorises (ka kc kh ta rv lsym tsym : ℝ) (hka : 0 < ka) (hkc : 0 < kc) (hkh : 0 < kh)
    (hta : 0 < ta) (hrv : 0 < rv) (elsym : lsym = 1 / kh / (1 / ka + 1 / kc + 1 / kh))
    (etsym : tsym = ta * (1 + ka / kc + ka / kh)) :
    ta * (1 + ka * (1 / kc + rv / kh)) = tsym * (1 - lsym + lsym * rv) := by
  subst etsym elsym
  field_simp
  ring

/-- For any positive lm, the derivative of the scaled time (1 − lm)·ln rv + lm·(rv − 1) with respect to rv at rv = 1, assumed nonzero, has reciprocal 1. -/
theorem reciprocal_initial_slope_of_drift_law_eq_one (lm : ℝ) (hlm : 0 < lm)
    (hne : 1 * deriv (fun rv ↦ (1 - lm) * log rv + lm * (rv - 1)) 1 ≠ 0) :
    1 / (1 * deriv (fun rv ↦ (1 - lm) * log rv + lm * (rv - 1)) 1) = 1 := by
  have hder : HasDerivAt (fun rv ↦ (1 - lm) * log rv + lm * (rv - 1)) _ 1 :=
    (((hasDerivAt_id' _).log (by positivity)).const_mul (1 - lm)).fun_add (((hasDerivAt_id' _).sub_const 1).const_mul lm)
  rw [hder.deriv]
  ring

/-- The time 3·tsym·((1 − lsym)·ln rv + lsym·(rv − 1)) that the drift law assigns to the resistance ratio rv is the sum of 3·ta·(1 + ka/kc)·ln rv, which does not contain the spot stiffness, and 3·(ka·ta/kh)·(rv − 1), which does not contain the core stiffness. -/
theorem drift_time_splits_into_core_and_spot_terms (ka kc kh ta rv lsym tsym : ℝ) (hka : 0 < ka) (hkc : 0 < kc) (hkh : 0 < kh)
    (hta : 0 < ta) (hrv : 0 < rv) (elsym : lsym = 1 / kh / (1 / ka + 1 / kc + 1 / kh))
    (etsym : tsym = ta * (1 + ka / kc + ka / kh)) :
    3 * tsym * ((1 - lsym) * log rv + lsym * (rv - 1)) = 3 * ta * (1 + ka / kc) * log rv + 3 * ka * ta / kh * (rv - 1) := by
  subst etsym elsym
  field_simp
  ring

end ForceRelaxationAndResistanceDriftOf
